import Mathlib

/-!
# Gap between the E and 1/E lifetime extrapolations for a gate oxide

A gate oxide's lifetime in a uniform, constant field y is extrapolated with the E model, tau·exp(−g·y), or the 1/E model, tau·exp(Gs/y), with field-independent constants tau, g and Gs. The local slope is −d(ln lifetime)/dy.

When the models are matched in lifetime and local slope at a stress field a, g is that common slope and u is the use field; in the matched 1/E law, tau denotes the lifetime at a. When both instead pass through the lifetimes at two stress fields a and b, g is the chord slope, ln(lifetime at a / lifetime at b)/(b−a), and u is the field of comparison.

A variant of the 1/E model has lifetime proportional to y^(−n)·exp(Gs/y). All variables are positive, and log is the natural logarithm.
-/

open Real

namespace GapBetweenTheEAndE

/-- The local slope of the E model equals g at every field. -/
theorem e_model_local_slope (y g tau : ℝ) (hy : 0 < y) (hg : 0 < g) (htau : 0 < tau) :
    -deriv (fun y ↦ log (tau * exp ((-g) * y))) y = g := by
  have hder : HasDerivAt (fun y ↦ log (tau * exp ((-g) * y))) _ y :=
    (((hasDerivAt_id' _).const_mul (-g)).exp.const_mul tau).log (by positivity)
  rw [hder.deriv]
  field_simp

/-- The local slope of the 1/E model at field y is Gs/y². -/
theorem inverse_e_model_local_slope (y tau Gs : ℝ) (hy : 0 < y) (htau : 0 < tau) (hGs : 0 < Gs) :
    -deriv (fun y ↦ log (tau * exp (Gs / y))) y = Gs / y ^ 2 := by
  have hder : HasDerivAt (fun y ↦ log (tau * exp (Gs / y))) _ y :=
    (((hasDerivAt_const _ Gs).fun_div (hasDerivAt_id' _) (by positivity)).exp.const_mul tau).log (by positivity)
  rw [hder.deriv]
  field_simp
  ring

/-- The 1/E model with prefactor tau·exp(−g·a) and Gs = g·a² has local slope g at the stress field a. -/
theorem matched_inverse_e_model_slope_at_stress_field (g a tau : ℝ) (hg : 0 < g) (ha : 0 < a) (htau : 0 < tau) :
    -deriv (fun y ↦ log (tau * exp ((-g) * a) * exp (g * a ^ 2 / y))) a = g := by
  have hder : HasDerivAt (fun y ↦ log (tau * exp ((-g) * a) * exp (g * a ^ 2 / y))) _ a :=
    (((hasDerivAt_const _ (g * a ^ 2)).fun_div (hasDerivAt_id' _) (by positivity)).exp.const_mul (tau * exp ((-g) * a))).log (by positivity)
  rw [hder.deriv]
  field_simp
  ring

/-- The logarithm of the matched 1/E model's acceleration factor (lifetime at u over lifetime at a), g·a²·(1/u − 1/a), equals the E model's value g·(a − u) multiplied by a/u. -/
theorem matched_inverse_e_model_log_acceleration_factor (g a u : ℝ) (hg : 0 < g) (ha : 0 < a) (hu : 0 < u) :
    g * a ^ 2 * (1 / u - 1 / a) = g * (a - u) * a / u := by
  field_simp

/-- The logarithmic acceleration factor of the matched 1/E model minus that of the E model, which is the logarithm of their lifetime ratio at the use field u, equals g·(a − u)²/u. -/
theorem log_lifetime_gap_of_matched_models (g a u : ℝ) (hg : 0 < g) (ha : 0 < a) (hu : 0 < u) :
    g * a ^ 2 * (1 / u - 1 / a) - g * (a - u) = g * (a - u) ^ 2 / u := by
  field_simp

/-- The logarithmic lifetime ratio of the matched models, g·(a − y)²/y, has zero derivative with respect to the field y at the stress field a. -/
theorem log_gap_derivative_vanishes_at_stress_field (g a : ℝ) (hg : 0 < g) (ha : 0 < a) :
    deriv (fun y ↦ g * (a - y) ^ 2 / y) a = 0 := by
  have hder : HasDerivAt (fun y ↦ g * (a - y) ^ 2 / y) _ a :=
    ((((hasDerivAt_id' _).const_sub a).fun_pow 2).const_mul g).fun_div (hasDerivAt_id' _) (by positivity)
  rw [hder.deriv]
  ring

/-- With Gs = g·a·b, the logarithm of the lifetime in the 1/E model drops by g·(b − a) from field a to field b, the same as in the E model with chord slope g. -/
theorem inverse_e_model_reproduces_chord_drop (g a b : ℝ) (hg : 0 < g) (ha : 0 < a) (hb : 0 < b) :
    g * a * b * (1 / a - 1 / b) = g * (b - a) := by
  field_simp

/-- For models fitted through the same lifetimes at a and b, the logarithm of the ratio of the 1/E lifetime to the E lifetime at field u equals g·(a − u)·(b − u)/u. -/
theorem log_lifetime_gap_of_two_field_fits (g a b u : ℝ) (hg : 0 < g) (ha : 0 < a) (hb : 0 < b) (hu : 0 < u) :
    g * a * b * (1 / u - 1 / a) - g * (a - u) = g * (a - u) * (b - u) / u := by
  field_simp

/-- The logarithmic lifetime ratio of the two-field fits, g·(a − y)·(b − y)/y, has derivative g·(1 − a·b/y²) with respect to the field y. -/
theorem two_field_log_gap_derivative (y g a b : ℝ) (hy : 0 < y) (hg : 0 < g) (ha : 0 < a) (hb : 0 < b) :
    deriv (fun y ↦ g * (a - y) * (b - y) / y) y = g * (1 - a * b / y ^ 2) := by
  have hder : HasDerivAt (fun y ↦ g * (a - y) * (b - y) / y) _ y :=
    ((((hasDerivAt_id' _).const_sub a).const_mul g).fun_mul ((hasDerivAt_id' _).const_sub b)).fun_div (hasDerivAt_id' _) (by positivity)
  rw [hder.deriv]
  field_simp
  ring

/-- A lifetime proportional to y^(−n)·exp(Gs/y) has local slope n/y + Gs/y². -/
theorem power_prefactor_model_local_slope (y n Gs : ℝ) (hy : 0 < y) (hn : 0 < n) (hGs : 0 < Gs) :
    -deriv (fun y ↦ (-n) * log y + Gs / y) y = n / y + Gs / y ^ 2 := by
  have hder : HasDerivAt (fun y ↦ (-n) * log y + Gs / y) _ y :=
    (((hasDerivAt_id' _).log (by positivity)).const_mul (-n)).fun_add ((hasDerivAt_const _ Gs).fun_div (hasDerivAt_id' _) (by positivity))
  rw [hder.deriv]
  ring

/-- With Gs = g·a² − n·a, the 1/E model with prefactor y^(−n) has local slope g at the stress field a. -/
theorem matched_power_prefactor_model_slope_at_stress_field (g a n : ℝ) (hg : 0 < g) (ha : 0 < a) (hn : 0 < n) :
    -deriv (fun y ↦ (-n) * log y + (g * a ^ 2 - n * a) / y) a = g := by
  have hder : HasDerivAt (fun y ↦ (-n) * log y + (g * a ^ 2 - n * a) / y) _ a :=
    (((hasDerivAt_id' _).log (by positivity)).const_mul (-n)).fun_add ((hasDerivAt_const _ (g * a ^ 2 - n * a)).fun_div (hasDerivAt_id' _) (by positivity))
  rw [hder.deriv]
  field_simp
  ring

/-- At the use field u, the logarithm of the lifetime ratio of the matched 1/E model with prefactor y^(−n) to the E model equals the value without that prefactor, g·(a − u)²/u, minus n·(a/u − 1 − log(a/u)). -/
theorem log_lifetime_gap_with_power_prefactor (g a u n : ℝ) (hg : 0 < g) (ha : 0 < a) (hu : 0 < u) (hn : 0 < n) :
    n * log (a / u) + (g * a ^ 2 - n * a) * (1 / u - 1 / a) - g * (a - u) = g * (a - u) ^ 2 / u - n * (a / u - 1 - log (a / u)) := by
  field_simp
  ring

end GapBetweenTheEAndE
